import Mathlib

/-!
# Arsenic segregation during silicon film growth

A silicon film grows with a flat surface that carries arsenic. The arsenic concentration incorporated at the surface is the surface density (atoms per area) divided by the constant segregation length D. Buried arsenic does not diffuse, and none desorbs.

While the source is open, growth starts from an arsenic-free surface. Here x is the thickness grown since the source opened, Sd the number of arsenic atoms arriving per area and per grown thickness, and nx the surface density at x.

After the source closes abruptly, no arsenic arrives. Here z is the thickness grown since closure, n0 the surface density at closure, and Cz the concentration incorporated at z.
-/

open Real

namespace ArsenicSegregationDuringSiliconFilmGrowth

/-- After the source closes, the derivative of the surface density n0·exp(−z/D) with respect to the grown thickness z is minus the incorporated concentration Cz. -/
theorem deriv_surface_density_eq_neg_concentration (z D n0 Cz : ℝ) (hz : 0 < z) (hD : 0 < D) (hn0 : 0 < n0)
    (eCz : Cz = n0 * exp ((-z) / D) / D) :
    deriv (fun z ↦ n0 * exp ((-z) / D)) z = -Cz := by
  subst eCz
  have hder : HasDerivAt (fun z ↦ n0 * exp ((-z) / D)) _ z :=
    ((hasDerivAt_id' _).fun_neg.div_const D).exp.const_mul n0
  rw [hder.deriv]
  ring

/-- While the source is open, the derivative of the surface density Sd·D·(1 − exp(−x/D)) with respect to the grown thickness x is the arrival Sd minus the incorporated concentration nx/D. -/
theorem deriv_surface_density_eq_arrival_sub_incorporation (D x Sd nx : ℝ) (hD : 0 < D) (hx : 0 < x) (hSd : 0 < Sd)
    (enx : nx = Sd * D * (1 - exp ((-x) / D))) :
    deriv (fun x ↦ Sd * D * (1 - exp ((-x) / D))) x = Sd - nx / D := by
  subst enx
  have hder : HasDerivAt (fun x ↦ Sd * D * (1 - exp ((-x) / D))) _ x :=
    (((hasDerivAt_id' _).fun_neg.div_const D).exp.const_sub 1).const_mul (Sd * D)
  rw [hder.deriv]
  field_simp
  ring

/-- At fixed z and n0, the derivative of the tail concentration n0·exp(−z/D)/D with respect to the segregation length D is n0·(z − D)·exp(−z/D)/D³. -/
theorem deriv_tail_concentration_wrt_segregation_length (z D n0 : ℝ) (hz : 0 < z) (hD : 0 < D) (hn0 : 0 < n0) :
    deriv (fun D ↦ n0 * exp ((-z) / D) / D) D = n0 * (z - D) * exp ((-z) / D) / D ^ 3 := by
  have hder : HasDerivAt (fun D ↦ n0 * exp ((-z) / D) / D) _ D :=
    (((hasDerivAt_const _ (-z)).fun_div (hasDerivAt_id' _) (by positivity)).exp.const_mul n0).fun_div (hasDerivAt_id' _) (by positivity)
  rw [hder.deriv]
  field_simp
  ring

end ArsenicSegregationDuringSiliconFilmGrowth
